import Mathlib

/-!
# Two electrons on two sites: strictly correlated energy and Kantorovich value

Two electrons occupy two sites. They repel with energy Us > 0 on the same site and with zero energy on different sites. The one-electron probabilities of the sites are P1 = (1 + d)/2 and P2 = (1 − d)/2, where d is the imbalance, taken positive here (physically d < 1). A joint distribution with these marginals gives each of the two arrangements on different sites a probability x, with 0 ≤ x ≤ P2. Its mean repulsion Us·(1 − 2x) is smallest at x = P2; this minimum is the strictly correlated energy. With entropic regularisation of strength τ, the site potentials (u₁, u₂) tend to (Us/2, −Us/2) as τ → 0. The Kantorovich objective for site potentials is 2(P1·u₁ + P2·u₂). The theorems are algebraic identities between these expressions; the minimisation and the limit are taken as given.
-/

open Real

namespace TwoElectronsOnTwoSitesStrictly

/-- The mean repulsion at x = P2, namely Us·(1 − 2·P2), equals the on-site repulsion Us times the imbalance d. -/
theorem repulsion_at_maximal_separation_eq_onsite_repulsion_mul_imbalance (d Us P2 : ℝ) (hd : 0 < d) (hUs : 0 < Us) (eP2 : P2 = (1 - d) / 2) :
    Us * (1 - 2 * P2) = Us * d := by
  subst eP2
  ring

/-- The Kantorovich objective evaluated at the site potentials (Us/2, −Us/2) equals the mean repulsion at x = P2. -/
theorem kantorovich_objective_eq_repulsion_at_maximal_separation (d Us P1 P2 : ℝ) (hd : 0 < d) (hUs : 0 < Us) (eP1 : P1 = (1 + d) / 2)
    (eP2 : P2 = (1 - d) / 2) :
    2 * (P1 * Us / 2 - P2 * Us / 2) = Us * (1 - 2 * P2) := by
  subst eP2 eP1
  ring

end TwoElectronsOnTwoSitesStrictly
